import Mathlib

/-!
# Phosphorus pile-up at an oxide–silicon interface

Phosphorus in silicon (x > 0) has concentration C, initially uniform at C₀, and diffuses with constant diffusivity D, without drift. Initially empty, dilute sites at the fixed oxide interface trap Γ atoms per area in local equilibrium, Γ = L·C(0,t). No phosphorus enters the oxide.

Scaled depth and time are xi = x/L and th = Dt/L²; p is the Laplace variable conjugate to th. Fbar is the transform of the filling F = Γ/(LC₀). The deficit w = 1−C/C₀ has the transform Abar·exp(−xi·√p), so Abar is its transform at the interface. Inversion expresses w as the integral of exp(−eta−(xi+eta)²/(4·th))/√(π·th) over the auxiliary variable eta > 0.

In the comparison with the Langmuir isotherm, Lsym is the constant segregation length L, Csym the concentration in the silicon adjacent to the interface, and bb the number of sites per area.
-/

open Real

namespace PhosphorusPileUpAtAnOxide

/-- For p > 0, the expressions Abar = 1/(√p·(1+√p)) and Fbar = 1/(p·(1+√p)) satisfy p·Fbar = √p·Abar, the Laplace-transformed balance between the filling rate of the sites and the diffusive flux from the silicon. -/
theorem transforms_satisfy_interface_flux_balance (p Abar Fbar : ℝ) (hp : 0 < p) (eAbar : Abar = 1 / (√p * (1 + √p)))
    (eFbar : Fbar = 1 / (p * (1 + √p))) :
    p * Fbar = √p * Abar := by
  subst eFbar eAbar
  field_simp

/-- For p > 0, the expressions Abar = 1/(√p·(1+√p)) and Fbar = 1/(p·(1+√p)) satisfy Fbar = 1/p − Abar, the Laplace-transformed condition of local equilibrium at the interface. -/
theorem transforms_satisfy_local_equilibrium (p Abar Fbar : ℝ) (hp : 0 < p) (eAbar : Abar = 1 / (√p * (1 + √p)))
    (eFbar : Fbar = 1 / (p * (1 + √p))) :
    Fbar = 1 / p - Abar := by
  subst eFbar eAbar
  grind

/-- For positive xi, th and eta, the negative of the exponent in the deficit integral, eta + (xi+eta)²/(4·th), equals (eta+xi+2·th)²/(4·th) − xi − th. -/
theorem complete_square_in_deficit_exponent (xi th eta : ℝ) (hxi : 0 < xi) (hth : 0 < th) (heta : 0 < eta) :
    eta + (xi + eta) ^ 2 / (4 * th) = (eta + xi + 2 * th) ^ 2 / (4 * th) - xi - th := by
  field_simp
  ring

/-- For positive segregation length, concentration and site density, the linear coverage Lsym·Csym exceeds the Langmuir coverage Lsym·Csym/(1 + Lsym·Csym/bb) by the fraction Lsym·Csym/bb of the latter. -/
theorem relative_excess_of_linear_over_langmuir_isotherm (bb Lsym Csym : ℝ) (hbb : 0 < bb) (hLsym : 0 < Lsym) (hCsym : 0 < Csym) :
    Lsym * Csym / (Lsym * Csym / (1 + Lsym * Csym / bb)) - 1 = Lsym * Csym / bb := by
  field_simp
  ring

end PhosphorusPileUpAtAnOxide
